import Mathlib

/-!
# Steps toward the Deserno–Holm estimate of the P3M mesh force error

Consider a particle–particle particle–mesh (P3M) Ewald sum for independent, uniformly distributed charges in a periodic cube, with mesh spacing hs, splitting parameter al and B-spline order P.

Up to a constant factor, a wave vector 𝐤 of length k contributes k²·Gx²·Sx² − 2·Gx·Tx, plus a Gx-independent term, to the mean square pair-force error. Gx is the influence function, Sx = ΣUₙ² and Tx = ΣUₙ²(𝐤·𝐤ₙ)φₙ, summed over 𝐤ₙ = 𝐤+2πn/hs with integer vectors n. Uₙ and φₙ are the Fourier transforms at 𝐤ₙ of the normalised assignment function and of erf(al·r)/r.

Sx/U₀² factorises over the axes as (1+s₁)(1+s₂)(1+s₃); u = s₁+s₂+s₃. The aliasing factor 1−U₀⁴/Sx² is at least 1−1/(1+u)².

For a fine mesh, large box, optimal Gx and P = 2, the root-mean-square mesh force error is asymptotically proportional to √(al·(hs·al)⁴·(a₀+a₁(hs·al)²)), with a₀ = 1/50 and a₁ = 5/294.
-/

open Real

namespace StepsTowardTheDesernoHolmEstimate

/-- For positive k, Gx, Sx and Tx, the part of the error that depends on the influence function, k²·Gx²·Sx² − 2·Gx·Tx, equals k²·Sx²·(Gx − Tx/(k²·Sx²))² − Tx²/(k²·Sx²). -/
theorem influence_function_error_complete_square (k Gx Sx Tx : ℝ) (hk : 0 < k) (hGx : 0 < Gx) (hSx : 0 < Sx) (hTx : 0 < Tx) :
    k ^ 2 * Gx ^ 2 * Sx ^ 2 - 2 * Gx * Tx = k ^ 2 * Sx ^ 2 * (Gx - Tx / (k ^ 2 * Sx ^ 2)) ^ 2 - Tx ^ 2 / (k ^ 2 * Sx ^ 2) := by
  field_simp
  ring

/-- For u > 0, the lower bound 1 − 1/(1+u)² of the aliasing factor exceeds 2u − 3u² by exactly u³(4+3u)/(1+u)². -/
theorem aliasing_lower_bound_minus_quadratic (u : ℝ) (hu : 0 < u) :
    1 - 1 / (1 + u) ^ 2 - (2 * u - 3 * u ^ 2) = u ^ 3 * (4 + 3 * u) / (1 + u) ^ 2 := by
  field_simp
  ring

/-- For positive al and hs, the logarithm of the asymptotic P = 2 mesh error expression has, at fixed hs, the derivative 5/2 + a₁(hs·al)²/(a₀ + a₁(hs·al)²) with respect to ln al, where a₀ = 1/50 and a₁ = 5/294. -/
theorem mesh_error_log_derivative_order_two (al hs : ℝ) (hal : 0 < al) (hhs : 0 < hs) :
    al * deriv (fun al ↦ log (al * (hs * al) ^ 4 * (1 / 50 + 5 / 294 * (hs * al) ^ 2)) / 2) al = 5 / 2 + 5 / 294 * (hs * al) ^ 2 / (1 / 50 + 5 / 294 * (hs * al) ^ 2) := by
  have hder : HasDerivAt (fun al ↦ log (al * (hs * al) ^ 4 * (1 / 50 + 5 / 294 * (hs * al) ^ 2)) / 2) _ al :=
    ((((hasDerivAt_id' _).fun_mul (((hasDerivAt_id' _).const_mul hs).fun_pow 4)).fun_mul (((((hasDerivAt_id' _).const_mul hs).fun_pow 2).const_mul (5 / 294)).const_add (1 / 50))).log (by positivity)).div_const 2
  rw [hder.deriv]
  field_simp
  ring

end StepsTowardTheDesernoHolmEstimate
